import Mathlib

/-!
# The van der Waals fluid: spinodal, critical constants and reduced equation

A pure fluid obeys the van der Waals equation P = RT/(V − b) − a/V², with molar volume V > b, absolute temperature T and gas constant R. The parameters a and b are positive and depend on neither T nor V. The pressure P is written Pf, and th is the product RT. The spinodal is the curve on which (∂P/∂V)_T = 0; ths is the value of RT on it at molar volume V. The critical point is the maximum of the spinodal temperature over V.

Reduced quantities are divided by their critical values: v is the reduced volume V/(3b) and t the reduced temperature. At reduced volume v, ts and ps are the reduced temperature and reduced pressure on the spinodal.
-/

open Real

namespace TheVanDerWaalsFluidSpinodal

/-- The negative volume derivative, at constant temperature, of the Helmholtz energy terms −RT ln(V − b) − a/V is the van der Waals pressure. -/
theorem pressure_from_helmholtz_energy (V a b th Pf : ℝ) (hV : 0 < V) (ha : 0 < a) (hb : 0 < b) (hth : 0 < th) (hne : V - b ≠ 0)
    (ePf : Pf = th / (V - b) - a / V ^ 2) :
    -deriv (fun V ↦ (-th) * log (V - b) - a / V) V = Pf := by
  subst ePf
  have hder : HasDerivAt (fun V ↦ (-th) * log (V - b) - a / V) _ V :=
    ((((hasDerivAt_id' _).sub_const b).log hne).const_mul (-th)).fun_sub ((hasDerivAt_const _ a).fun_div (hasDerivAt_id' _) (by positivity))
  rw [hder.deriv]
  ring

/-- The volume derivative of the pressure at constant temperature is −(RT − ths)/(V − b)², where ths = 2a(V − b)²/V³ is the spinodal value of RT at the same volume. -/
theorem pressure_slope_from_distance_to_spinodal (V a b th ths : ℝ) (hV : 0 < V) (ha : 0 < a) (hb : 0 < b) (hth : 0 < th)
    (hne : V - b ≠ 0) (hne1 : (V - b) ^ 2 ≠ 0) (eths : ths = 2 * a * (V - b) ^ 2 / V ^ 3) :
    deriv (fun V ↦ th / (V - b) - a / V ^ 2) V = (-(th - ths)) / (V - b) ^ 2 := by
  subst eths
  have hder : HasDerivAt (fun V ↦ th / (V - b) - a / V ^ 2) _ V :=
    ((hasDerivAt_const _ th).fun_div ((hasDerivAt_id' _).sub_const b) hne).fun_sub ((hasDerivAt_const _ a).fun_div ((hasDerivAt_id' _).fun_pow 2) (by positivity))
  rw [hder.deriv]
  field_simp
  ring

/-- The derivative of the spinodal value of RT with respect to the molar volume is 2a(V − b)(3b − V)/V⁴. -/
theorem spinodal_temperature_volume_derivative (V a b : ℝ) (hV : 0 < V) (ha : 0 < a) (hb : 0 < b) :
    deriv (fun V ↦ 2 * a * (V - b) ^ 2 / V ^ 3) V = 2 * a * (V - b) * (3 * b - V) / V ^ 4 := by
  have hder : HasDerivAt (fun V ↦ 2 * a * (V - b) ^ 2 / V ^ 3) _ V :=
    ((((hasDerivAt_id' _).sub_const b).fun_pow 2).const_mul (2 * a)).fun_div ((hasDerivAt_id' _).fun_pow 3) (by positivity)
  rw [hder.deriv]
  field_simp
  ring

/-- At the critical volume V = 3b, the spinodal value of RT is 8a/(27b). -/
theorem spinodal_temperature_at_critical_volume (a b : ℝ) (ha : 0 < a) (hb : 0 < b) :
    2 * a * (3 * b - b) ^ 2 / (3 * b) ^ 3 = 8 * a / (27 * b) := by
  field_simp
  ring

/-- At V = 3b and RT = 8a/(27b), the van der Waals equation gives the pressure a/(27b²). -/
theorem critical_pressure_from_equation_of_state (a b : ℝ) (ha : 0 < a) (hb : 0 < b) (hne : 3 * b - b ≠ 0) :
    8 * a / (27 * b) / (3 * b - b) - a / (3 * b) ^ 2 = a / (27 * b ^ 2) := by
  ring

/-- On the critical isotherm, the critical pressure minus the pressure, multiplied by V²(V − b), equals the critical pressure times (V − 3b)³. -/
theorem critical_isotherm_as_cube (V a b : ℝ) (hV : 0 < V) (ha : 0 < a) (hb : 0 < b) (hne : V - b ≠ 0) :
    V ^ 2 * (V - b) * (a / (27 * b ^ 2) - (8 * a / (27 * b) / (V - b) - a / V ^ 2)) = a / (27 * b ^ 2) * (V - 3 * b) ^ 3 := by
  field_simp
  ring

/-- The van der Waals pressure divided by the critical pressure a/(27b²) equals 8t/(3v − 1) − 3/v² in terms of the reduced temperature and reduced volume. -/
theorem reduced_equation_of_state (a b v t : ℝ) (ha : 0 < a) (hb : 0 < b) (hv : 0 < v) (ht : 0 < t)
    (hne : 3 * b * v - b ≠ 0) (hne1 : 3 * v - 1 ≠ 0) :
    (8 * a * t / (27 * b) / (3 * b * v - b) - a / (3 * b * v) ^ 2) / (a / (27 * b ^ 2)) = 8 * t / (3 * v - 1) - 3 / v ^ 2 := by
  field_simp
  ring

/-- At the reduced spinodal temperature (3v − 1)²/(4v³), the reduced equation of state gives the reduced pressure (3v − 2)/v³. -/
theorem reduced_pressure_on_spinodal (v ps ts : ℝ) (hv : 0 < v) (hne : 3 * v - 1 ≠ 0) (eps : ps = (3 * v - 2) / v ^ 3)
    (ets : ts = (3 * v - 1) ^ 2 / (4 * v ^ 3)) :
    8 * ts / (3 * v - 1) - 3 / v ^ 2 = ps := by
  subst ets eps
  field_simp
  ring

/-- At the same reduced volume, the reduced temperature of the zero-pressure state, 3(3v − 1)/(8v²), minus that of the spinodal is (3v − 1)(2 − 3v)/(8v³). -/
theorem zero_pressure_temperature_minus_spinodal_temperature (v ts : ℝ) (hv : 0 < v) (ets : ts = (3 * v - 1) ^ 2 / (4 * v ^ 3)) :
    3 * (3 * v - 1) / (8 * v ^ 2) - ts = (3 * v - 1) * (2 - 3 * v) / (8 * v ^ 3) := by
  subst ets
  field_simp
  ring

end TheVanDerWaalsFluidSpinodal
